import Mathlib

/-!
# Chlorine ionosorption on n-type silicon: depletion layer and energy of charge transfer

Chlorine atoms on n-type silicon take electrons from the crystal and form a uniform charged sheet, with no field outside. Donors are uniform and fully ionised; carriers obey Boltzmann statistics.

Here qs is the elementary charge, es the permittivity, dn the donor density, xs the depth and Ls the depletion layer's width. In the depletion approximation the band bending (minus the electrostatic potential) in this layer is V = qs·dn·(Ls − xs)²/(2·es). Gauss's law gives N = −es·V′(0)/qs charged atoms per unit area, where V′ = dV/dxs.

The bulk electron and hole densities are ea and hb, with ea − hb = dn; us = qs·V/kT is the local band bending in thermal units. The energy ds is the Fermi level minus the chlorine acceptor level at flat bands. In the depletion approximation, transferring N electrons per unit area changes the energy per unit area by U(N) = −N·ds + qs²·N³/(6·es·dn).
-/

open Real

namespace ChlorineIonosorptionOnNTypeSilicon

/-- For the parabolic band bending of the depletion layer, the number of charged atoms per unit area given by Gauss's law, −es·V′(0)/qs, equals the donor density times the layer width, dn·Ls. -/
theorem charged_coverage_eq_donor_density_mul_depletion_width (Ls qs es dn : ℝ) (hLs : 0 < Ls) (hqs : 0 < qs) (hes : 0 < es) (hdn : 0 < dn) :
    (-es) * deriv (fun xs ↦ qs * dn * (Ls - xs) ^ 2 / (2 * es)) 0 / qs = dn * Ls := by
  have hder : HasDerivAt (fun xs ↦ qs * dn * (Ls - xs) ^ 2 / (2 * es)) _ 0 :=
    ((((hasDerivAt_id' _).const_sub Ls).fun_pow 2).const_mul (qs * dn)).div_const (2 * es)
  rw [hder.deriv]
  field_simp
  ring

/-- With the donor density written as ea − hb and Boltzmann carrier densities, the space charge density in units of the elementary charge equals the electron deficit ea·(1 − exp(−us)) plus the hole excess hb·(exp(us) − 1), both relative to the bulk. -/
theorem space_charge_eq_electron_deficit_add_hole_excess (us ea hb : ℝ) (hus : 0 < us) (hea : 0 < ea) (hhb : 0 < hb) :
    ea - hb - ea * exp (-us) + hb * exp us = ea * (1 - exp (-us)) + hb * (exp us - 1) := by
  ring

/-- At N₀ = √(2·es·dn·ds)/qs, the charged coverage at which the acceptor level meets the Fermi level in the depletion approximation, the transfer energy per unit area is U(N₀) = −(2/3)·ds·N₀. -/
theorem transfer_energy_at_level_alignment (qs es dn ds : ℝ) (hqs : 0 < qs) (hes : 0 < es) (hdn : 0 < dn) (hds : 0 < ds) :
    (-(√(2 * es * dn * ds) / qs)) * ds + qs ^ 2 * (√(2 * es * dn * ds) / qs) ^ 3 / (6 * es * dn) = (-2) / 3 * ds * √(2 * es * dn * ds) / qs := by
  field_simp
  rw [Real.sq_sqrt (by positivity)]
  ring

end ChlorineIonosorptionOnNTypeSilicon
